import Mathlib

/-!
# Hole trapping in an irradiated oxide with carrier attenuation

An oxide between silicon and a negatively biased gate is irradiated. Holes drift to the gate, electrons to the silicon; the electrodes inject none. Uniform traps of density NN capture holes when empty (cross section Ap) and electrons when filled (An). Dose D creates G·D separated pairs per volume, uniformly. X and Y are a point's distances from silicon and gate; pD is its filled-trap density if capture does not weaken the streams. With weakening, z is the distance from the silicon over the oxide thickness, al is Ap·NN times the thickness, and ul is the hole stream at low dose, over its unweakened value at the gate. Further, r = An/Ap, Br = r + (1 − r)z, Hr is the integral of s(1 − s)/(r + (1 − r)s) over s from 0 to z, and H1r is that integral up to 1.
-/

open Real

namespace HoleTrappingInAnIrradiatedOxide

/-- The derivative of the trapped-hole density with respect to dose equals the hole capture rate in empty traps minus the electron capture rate in filled traps, for carrier streams not weakened by capture. -/
theorem trapped_hole_density_satisfies_unattenuated_balance (X Y Ap An G NN D pD : ℝ) (hX : 0 < X) (hY : 0 < Y) (hAp : 0 < Ap) (hAn : 0 < An)
    (hG : 0 < G) (hNN : 0 < NN) (hD : 0 < D)
    (epD : pD = NN * Ap * X / (Ap * X + An * Y) * (1 - exp ((-G) * D * (Ap * X + An * Y)))) :
    deriv (fun D ↦ NN * Ap * X / (Ap * X + An * Y) * (1 - exp ((-G) * D * (Ap * X + An * Y)))) D = G * (Ap * X * (NN - pD) - An * Y * pD) := by
  subst epD
  have hder : HasDerivAt (fun D ↦ NN * Ap * X / (Ap * X + An * Y) * (1 - exp ((-G) * D * (Ap * X + An * Y)))) _ D :=
    ((((hasDerivAt_id' _).const_mul (-G)).mul_const (Ap * X + An * Y)).exp.const_sub 1).const_mul (NN * Ap * X / (Ap * X + An * Y))
  rw [hder.deriv]
  field_simp
  ring

/-- The scaled hole stream (1 − exp(−al·z))/al has the derivative 1 − al·ul with respect to z, which is generation minus capture in empty traps. -/
theorem low_dose_hole_stream_satisfies_attenuation_equation (al z ul : ℝ) (hal : 0 < al) (hz : 0 < z) (eul : ul = (1 - exp ((-al) * z)) / al) :
    deriv (fun z ↦ (1 - exp ((-al) * z)) / al) z = 1 - al * ul := by
  subst eul
  have hder : HasDerivAt (fun z ↦ (1 - exp ((-al) * z)) / al) _ z :=
    (((hasDerivAt_id' _).const_mul (-al)).exp.const_sub 1).div_const al
  rw [hder.deriv]
  field_simp
  ring

/-- For unequal capture cross sections, the closed form of Hr taken at the gate, z = 1, reduces to the closed form of H1r. -/
theorem stream_integral_closed_form_at_gate (r H1r : ℝ) (hr : 0 < r) (hne : (1 - r) ^ 3 ≠ 0)
    (eH1r : H1r = ((1 - r ^ 2) / 2 + r * log r) / (1 - r) ^ 3) :
    ((1 + r) * (r + (1 - r) * 1 - r) - ((r + (1 - r) * 1) ^ 2 - r ^ 2) / 2 - r * log ((r + (1 - r) * 1) / r)) / (1 - r) ^ 3 = H1r := by
  subst eH1r
  simp
  ring

/-- At saturation, the hole-loss and electron-loss terms of the first-order trap balance, added and divided by Br, give r²(z·H1r − Hr)/Br². This is the coefficient of al in the filled fraction, here for unequal capture cross sections. -/
theorem saturated_filling_correction_from_hole_and_electron_loss (r z Br H1r Hr : ℝ) (hr : 0 < r) (hz : 0 < z) (hne : (1 - r) ^ 3 ≠ 0) (hne1 : Br ≠ 0)
    (hne2 : Br ^ 2 ≠ 0) (eBr : Br = r + (1 - r) * z)
    (eH1r : H1r = ((1 - r ^ 2) / 2 + r * log r) / (1 - r) ^ 3)
    (eHr : Hr = ((1 + r) * (Br - r) - (Br ^ 2 - r ^ 2) / 2 - r * log (Br / r)) / (1 - r) ^ 3) :
    ((-(1 - z / Br)) * r * Hr + r * (z / Br) * r * (H1r - Hr)) / Br = r ^ 2 * (z * H1r - Hr) / Br ^ 2 := by
  subst eHr eH1r eBr
  grind

/-- For equal capture cross sections, the coefficient of al in the saturated filled fraction, z/6 − (z²/2 − z³/3), factors into z(1 − z)(1 − 2z)/6. -/
theorem saturated_filling_correction_factored_for_equal_cross_sections (z : ℝ) (hz : 0 < z) :
    z * (1 / 6) - (z ^ 2 / 2 - z ^ 3 / 3) = z * (1 - z) * (1 - 2 * z) / 6 := by
  ring

end HoleTrappingInAnIrradiatedOxide
